import Mathlib

/-!
# Net charge and missing electrons in the sheath at an absorbing wall

A plane, steady, collisionless sheath lies between a plasma and a wall that absorbs all arriving electrons and singly charged ions. The ions are cold and enter with a single speed u_s. Potential drops are divided by the electron temperature in volts, T_e.

In the first theorem, y is the potential drop from the sheath edge to a point in the sheath, and k = u_B²/u_s², where u_B = √(eT_e/M) is the Bohm speed and M the ion mass. The ion density is 1/√(1 + 2ky) and the Boltzmann electron density exp(−y), both relative to the density at the edge.

In the second theorem, y is the potential drop from a point to the wall. There g(y) is the fraction of the complete Maxwellian electron density that remains when the absorbed electrons do not return, and g′(y) = exp(−y)/(2√(πy)).
-/

open Real

namespace NetChargeAndMissingElectronsIn

/-- At the sheath edge, the derivative of the scaled net charge density (ions minus electrons) with respect to the scaled potential drop y is 1 − k. -/
theorem net_charge_slope_at_sheath_edge (k : ℝ) (hk : 0 < k) (hne : √(1 + 2 * k * 0) ≠ 0) :
    deriv (fun y ↦ 1 / √(1 + 2 * k * y) - exp (-y)) 0 = 1 - k := by
  have hder : HasDerivAt (fun y ↦ 1 / √(1 + 2 * k * y) - exp (-y)) _ 0 :=
    ((hasDerivAt_const _ 1).fun_div ((((hasDerivAt_id' _).const_mul (2 * k)).const_add 1).sqrt (by positivity)) (by positivity)).fun_sub (hasDerivAt_id' _).fun_neg.exp
  rw [hder.deriv]
  simp
  ring

/-- For y > 0, the first and second derivatives of the remaining electron fraction satisfy g″(y) + g′(y) = −g′(y)/(2y). -/
theorem remaining_electron_fraction_derivative_sum (y : ℝ) (hy : 0 < y) :
    deriv (fun y ↦ exp (-y) / (2 * √(π * y))) y + exp (-y) / (2 * √(π * y)) = (-exp (-y)) / (2 * √(π * y)) / (2 * y) := by
  have hder : HasDerivAt (fun y ↦ exp (-y) / (2 * √(π * y))) _ y :=
    (hasDerivAt_id' _).fun_neg.exp.fun_div ((((hasDerivAt_id' _).const_mul π).sqrt (by positivity)).const_mul 2) (by positivity)
  rw [hder.deriv]
  field_simp
  rw [Real.sq_sqrt (by positivity)]
  ring

end NetChargeAndMissingElectronsIn
